import Mathlib

/-!
# Toda chain: the Q₃ term of the Mazur bound and a ceiling on the conductivity

A classical Toda ring has site mass m, bond energy (g/b)·exp(−b·r) for bond length r, temperature T, pressure P and zero mean momentum. Canonical averages are taken as given.

k = P/(b·k_B·T) is the shape parameter of the gamma-distributed bond forces. With momenta in √(m·k_B·T), forces in b·k_B·T and the energy current J in the product of these units divided by m, the averages per site are ⟨Q₁²⟩ = 1, ⟨Q₃Q₁⟩ = 3 + 6k, ⟨Q₃²⟩ = 15 + 54k + 36k², ⟨JQ₁⟩ = k and ⟨JQ₃⟩ = 6k + 6k². Q₁ is total momentum and Q₃ the conserved charge cubic in momenta.

tau = ω₀t is the time t in units of 1/ω₀, with ω₀ = √(bP/m). The time-integrated current without its momentum part, divided by √N for N sites, has root-mean-square at most k_B·T·(tau/√2 + 1/√2).
-/

open Real

namespace TodaChainTheQTermOf

/-- The squared overlap of the energy current with the part of Q₃ orthogonal to momentum, divided by the squared norm of that part, equals k² · 3θ/(2(3 + θ)) with θ = 1/k. Here k² is the momentum contribution to the Drude weight per site in the same units. -/
theorem mazur_term_of_q3_orthogonal_to_momentum (k : ℝ) (hk : 0 < k) (hne : 15 + 54 * k + 36 * k ^ 2 - (3 + 6 * k) ^ 2 ≠ 0) :
    (6 * k + 6 * k ^ 2 - k * (3 + 6 * k)) ^ 2 / (15 + 54 * k + 36 * k ^ 2 - (3 + 6 * k) ^ 2) = k ^ 2 * 3 * (1 / k) / (2 * (3 + 1 / k)) := by
  grind

/-- Squaring the root-mean-square bound tau/√2 + 1/√2 and dividing by 2·tau gives (tau + 1)²/(4·tau), the upper bound on the finite-time conductivity in units of k_B·ω₀. -/
theorem conductivity_ceiling_from_rms_current (tau : ℝ) (htau : 0 < tau) :
    (tau / √2 + 1 / √2) ^ 2 / (2 * tau) = (tau + 1) ^ 2 / (4 * tau) := by
  field_simp
  rw [Real.sq_sqrt (by positivity)]
  ring

end TodaChainTheQTermOf
